import Mathlib

/-!
# Voltage drop along a supply rail with a voltage-dependent load

A rail of length Lx and resistance rs per length is fed at voltage Vs, at one end or both. In steady state its evenly distributed load draws a voltage-dependent current j per length, with nominal value js at Vs and logarithmic slope nn = (Vs/js)·dj/dV there. For constant current the maximum drop is U₀ = rs·js·ℓ²/2, where ℓ = Lx for one feed and Lx/2 for two. The nominal fractional drop is dd = U₀/Vs.

These first-order results in dd are taken as given: the maximum drop is U₀(1 − 5·nn·dd/6), the mean load current per length is js(1 − 2·nn·dd/3), and that at the lowest voltage is js(1 − nn·dd).

In a model load, qa and qb are the nominal current shares proportional to voltage and to its square; the rest is constant. The variable x is the local drop divided by Vs.
-/

open Real

namespace VoltageDropAlongASupplyRail

/-- For a rail fed at one end, the first-order relative reduction of the maximum drop, 5/6 times nn times the nominal fractional drop, equals 5·nn·rs·js·Lx²/(12·Vs). -/
theorem relative_correction_one_feed (Lx rs js Vs nn : ℝ) (hLx : 0 < Lx) (hrs : 0 < rs) (hjs : 0 < js) (hVs : 0 < Vs)
    (hnn : 0 < nn) :
    5 / 6 * nn * rs * js * Lx ^ 2 / (2 * Vs) = 5 * nn * rs * js * Lx ^ 2 / (12 * Vs) := by
  ring

/-- For a rail fed at both ends, the same reduction taken with the half length Lx/2 equals 5·nn·rs·js·Lx²/(48·Vs). -/
theorem relative_correction_two_feeds (Lx rs js Vs nn : ℝ) (hLx : 0 < Lx) (hrs : 0 < rs) (hjs : 0 < js) (hVs : 0 < Vs)
    (hnn : 0 < nn) :
    5 / 6 * nn * rs * js * (Lx / 2) ^ 2 / (2 * Vs) = 5 * nn * rs * js * Lx ^ 2 / (48 * Vs) := by
  ring

/-- The first-order maximum drop, divided by the constant-current formula evaluated with the first-order mean load current, has derivative −nn/6 with respect to dd at dd = 0. -/
theorem correction_slope_with_mean_current (nn : ℝ) (hnn : 0 < nn) (hne : 1 - 2 * nn * 0 / 3 ≠ 0) :
    deriv (fun dd ↦ (1 - 5 * nn * dd / 6) / (1 - 2 * nn * dd / 3)) 0 = (-nn) / 6 := by
  have hder : HasDerivAt (fun dd ↦ (1 - 5 * nn * dd / 6) / (1 - 2 * nn * dd / 3)) _ 0 :=
    ((((hasDerivAt_id' _).const_mul (5 * nn)).div_const 6).const_sub 1).fun_div ((((hasDerivAt_id' _).const_mul (2 * nn)).div_const 3).const_sub 1) (by positivity)
  rw [hder.deriv]
  ring

/-- The first-order maximum drop, divided by the constant-current formula evaluated with the first-order load current at the point of lowest voltage, has derivative +nn/6 with respect to dd at dd = 0. -/
theorem correction_slope_with_current_at_lowest_voltage (nn : ℝ) (hnn : 0 < nn) (hne : 1 - nn * 0 ≠ 0) :
    deriv (fun dd ↦ (1 - 5 * nn * dd / 6) / (1 - nn * dd)) 0 = nn / 6 := by
  have hder : HasDerivAt (fun dd ↦ (1 - 5 * nn * dd / 6) / (1 - nn * dd)) _ 0 :=
    ((((hasDerivAt_id' _).const_mul (5 * nn)).div_const 6).const_sub 1).fun_div (((hasDerivAt_id' _).const_mul nn).const_sub 1) (by positivity)
  rw [hder.deriv]
  ring

/-- At the voltage Vs(1 − x), the model load's current relative to its nominal value is exactly 1 − n·x + m·x²/2, with slope n = qa + 2·qb and curvature m = 2·qb. -/
theorem model_load_as_quadratic_in_fractional_drop (x qa qb : ℝ) (hx : 0 < x) (hqa : 0 < qa) (hqb : 0 < qb) :
    1 - qa - qb + qa * (1 - x) + qb * (1 - x) ^ 2 = 1 - (qa + 2 * qb) * x + 2 * qb * x ^ 2 / 2 := by
  ring

/-- With dd the nominal fractional drop for one feed, the ratio of the first-order correction factors for one feed, 1 − 5·nn·dd/6, and for two feeds, 1 − 5·nn·dd/24, has derivative −5·nn/8 with respect to dd at dd = 0. -/
theorem slope_of_one_feed_to_two_feed_correction_ratio (nn : ℝ) (hnn : 0 < nn) (hne : 1 - 5 * nn * 0 / 24 ≠ 0) :
    deriv (fun dd ↦ (1 - 5 * nn * dd / 6) / (1 - 5 * nn * dd / 24)) 0 = (-5) * nn / 8 := by
  have hder : HasDerivAt (fun dd ↦ (1 - 5 * nn * dd / 6) / (1 - 5 * nn * dd / 24)) _ 0 :=
    ((((hasDerivAt_id' _).const_mul (5 * nn)).div_const 6).const_sub 1).fun_div ((((hasDerivAt_id' _).const_mul (5 * nn)).div_const 24).const_sub 1) (by positivity)
  rw [hder.deriv]
  ring

end VoltageDropAlongASupplyRail
